import Mathlib

/-!
# Gas composition and the SiC-only window in a Si–C–H–Cl equilibrium

An ideal gas of H₂, HCl, SiCl₂ and CH₄ equilibrates with solids among Si, SiC and graphite. Amounts are in units of half the hydrogen-atom inventory: a is the chlorine inventory, yy the fraction of chlorine in SiCl₂, zz the fraction of hydrogen in CH₄. Element balances give the amounts η = 1−zz−a(1−yy)/2 of H₂, w = a(1−yy) of HCl, a·yy/2 of SiCl₂ and zz/2 of CH₄. The gas's excess of silicon over carbon is d = (a·yy−zz)/2.

k is the equilibrium constant of Si+2HCl → SiCl₂+H₂; g is that of C+2H₂ → CH₄ times P/P° (pressure over standard pressure); r = exp(ΔG°/RT) for Si+C → SiC. With SiC present (r < 1), the silicon and carbon activities u, v obey uv = r. SiC is the only solid between (u,v) = (r,1) and (1,r). For small a, ka and g, the expansions yy ≈ 2aku(1−4aku+2gv+a/2) and zz ≈ 2gv(1−3gv−3a/2) are taken as given.
-/

open Real

namespace GasCompositionAndTheSicOnly

/-- The amounts of H₂, HCl, SiCl₂ and CH₄ add up to 1 + (a − zz)/2. -/
theorem total_gas_amount (a yy zz : ℝ) (ha : 0 < a) (hyy : 0 < yy) (hzz : 0 < zz) :
    1 - zz - a * (1 - yy) / 2 + a * (1 - yy) + a * yy / 2 + zz / 2 = 1 + (a - zz) / 2 := by
  ring

/-- With the expansions for little chlorine and low pressure used for yy and zz, the width of the SiC-only window, d at (u,v) = (1,r) minus d at (r,1), equals (1 − r){ka²[1 + a/2 − 4ka(1 + r)] + g[1 − 3a/2 − 3g(1 + r)]}. -/
theorem sic_only_window_width_from_expansions (k a g r : ℝ) (hk : 0 < k) (ha : 0 < a) (hg : 0 < g) (hr : 0 < r) :
    k * a ^ 2 * (1 - 4 * k * a + 2 * g * r + a / 2) - g * r * (1 - 3 * g * r - 3 * a / 2) - (k * a ^ 2 * r * (1 - 4 * k * a * r + 2 * g + a / 2) - g * (1 - 3 * g - 3 * a / 2)) = (1 - r) * (k * a ^ 2 * (1 + a / 2 - 4 * k * a * (1 + r)) + g * (1 - 3 * a / 2 - 3 * g * (1 + r))) := by
  ring

/-- The gas's excess of silicon over carbon equals a/2 − 1 plus the amount η of H₂ plus the amount zz/2 of CH₄. -/
theorem gas_silicon_excess_in_terms_of_h2_and_ch4 (a yy zz : ℝ) (ha : 0 < a) (hyy : 0 < yy) (hzz : 0 < zz) :
    (a * yy - zz) / 2 = a / 2 - 1 + (1 - zz - a * (1 - yy) / 2) + zz / 2 := by
  ring

/-- The gas's excess of silicon over carbon equals (a − 1)/2 + η/2 − w/4, where η and w are the amounts of H₂ and HCl. -/
theorem gas_silicon_excess_in_terms_of_h2_and_hcl (a yy zz : ℝ) (ha : 0 < a) (hyy : 0 < yy) (hzz : 0 < zz) :
    (a * yy - zz) / 2 = (a - 1) / 2 + (1 - zz - a * (1 - yy) / 2) / 2 - a * (1 - yy) / 4 := by
  ring

end GasCompositionAndTheSicOnly
